import Mathlib

/-!
# Growth rates of two silicide layers from their interface velocities

Two compound layers, M₂Si and MSi, grow between a metal M and silicon in the order M / M₂Si / MSi / Si. Growth is planar and isothermal, the end members are pure, and every atom occupies the same volume in every phase. Each compound has a vanishing composition range, and the flux within each layer is uniform.

The atomic fractions of silicon in M₂Si and MSi are u1 and u2. The silicon fluxes toward the metal in these layers, each divided by the atomic density, are f1 and f2.

Silicon balances give the interface velocities, counted positive toward silicon: −f1/u1 at M / M₂Si, (f1 − f2)/(u2 − u1) at M₂Si / MSi, and f2/(1 − u2) at MSi / Si. The growth rate of a layer is the difference between the velocities of its two interfaces.
-/

open Real

namespace GrowthRatesOfTwoSilicideLayers

/-- The velocity of the M₂Si / MSi interface minus that of the M / M₂Si interface equals (u2·f1/u1 − f2)/(u2 − u1), the growth rate of the M₂Si layer in terms of the two fluxes. -/
theorem m2si_growth_rate_from_interface_velocities (f1 f2 u1 u2 : ℝ) (hf1 : 0 < f1) (hf2 : 0 < f2) (hu1 : 0 < u1) (hu2 : 0 < u2)
    (hne : u2 - u1 ≠ 0) :
    (f1 - f2) / (u2 - u1) + f1 / u1 = (u2 * f1 / u1 - f2) / (u2 - u1) := by
  field_simp
  ring

/-- The velocity of the MSi / Si interface minus that of the M₂Si / MSi interface equals ((1 − u1)·f2/(1 − u2) − f1)/(u2 − u1), the growth rate of the MSi layer in terms of the two fluxes. -/
theorem msi_growth_rate_from_interface_velocities (f1 f2 u1 u2 : ℝ) (hf1 : 0 < f1) (hf2 : 0 < f2) (hu1 : 0 < u1) (hu2 : 0 < u2)
    (hne : 1 - u2 ≠ 0) (hne1 : u2 - u1 ≠ 0) :
    f2 / (1 - u2) - (f1 - f2) / (u2 - u1) = ((1 - u1) * f2 / (1 - u2) - f1) / (u2 - u1) := by
  field_simp
  ring

end GrowthRatesOfTwoSilicideLayers
